import Mathlib

/-!
# Derivative of the residual focus error factor for scanner levelling over a sinusoidal surface

A lithography scanner exposes a polished surface through a slit of length S along the scan direction x. The plane of best focus is placed, without lag, at the uniformly weighted mean height under the slit. The surface height is h(x) = A cos kx, with amplitude A, period Λ and k = 2π/Λ. The focus error at the slit centre, the surface height minus that mean, is then G(θ)·A cos kx, where G(θ) = 1 − sin θ/θ is the residual factor. In the theorems, th is the positive dimensionless variable θ = kS/2 = πS/Λ, the expression 1 − sin th / th is G(θ), and deriv is the derivative with respect to θ. The theorems are calculus steps in finding how the error depends on the period, with the form of G taken as given.
-/

open Real

namespace DerivativeOfTheResidualFocusError

/-- For θ > 0, the derivative of the residual factor G(θ) = 1 − sin θ/θ with respect to θ is (sin θ − θ cos θ)/θ². -/
theorem residual_factor_derivative (th : ℝ) (hth : 0 < th) :
    deriv (fun th ↦ 1 - sin th / th) th = (sin th - th * cos th) / th ^ 2 := by
  have hder : HasDerivAt (fun th ↦ 1 - sin th / th) _ th :=
    ((hasDerivAt_id' _).sin.fun_div (hasDerivAt_id' _) (by positivity)).const_sub 1
  rw [hder.deriv]
  ring

/-- For θ > 0, the numerator sin θ − θ cos θ of the slope G′(θ) has derivative θ sin θ with respect to θ. -/
theorem derivative_of_residual_factor_slope_numerator (th : ℝ) (hth : 0 < th) :
    deriv (fun th ↦ sin th - th * cos th) th = th * sin th := by
  have hder : HasDerivAt (fun th ↦ sin th - th * cos th) _ th :=
    (hasDerivAt_id' _).sin.fun_sub ((hasDerivAt_id' _).fun_mul (hasDerivAt_id' _).cos)
  rw [hder.deriv]
  ring

end DerivativeOfTheResidualFocusError
